import Mathlib

/-!
# Moments of the position of a bead released in a harmonic optical trap

A bead without inertia, subject to Stokes drag and Gaussian white noise, is released at time zero in a fixed harmonic trap. Its displacement x from the trap centre obeys dx = −k x dt + √(2D) dW, with W a Wiener process. The relaxation rate k is trap stiffness divided by friction coefficient, D is the diffusion coefficient, t the time since release, and y the release position. The following expressions are taken as given: the mean position muS = y e^(−kt), the variance v = (D/k)(1 − e^(−2kt)), the mean square position m2S = y² e^(−2kt) + v, and its time integral from 0 to t, JS = (D/k)t + (y² − D/k)(1 − e^(−2kt))/(2k). In the identity for one step of a recorded path, x and y instead denote the positions at the step's start and end. All variables are assumed positive.
-/

open Real

namespace MomentsOfThePositionOfA

/-- The mean position muS = y e^(−kt) has the time derivative −k·muS. -/
theorem mean_position_relaxation_equation (y t k muS : ℝ) (hy : 0 < y) (ht : 0 < t) (hk : 0 < k) (emuS : muS = y * exp ((-k) * t)) :
    deriv (fun t ↦ y * exp ((-k) * t)) t = (-k) * muS := by
  subst emuS
  have hder : HasDerivAt (fun t ↦ y * exp ((-k) * t)) _ t :=
    ((hasDerivAt_id' _).const_mul (-k)).exp.const_mul y
  rw [hder.deriv]
  ring

/-- The mean square position m2S = y² e^(−2kt) + (D/k)(1 − e^(−2kt)) has the time derivative −2k·m2S + 2D. -/
theorem mean_square_position_solves_moment_equation (y t k D m2S : ℝ) (hy : 0 < y) (ht : 0 < t) (hk : 0 < k) (hD : 0 < D)
    (em2S : m2S = y ^ 2 * exp ((-2) * k * t) + D / k * (1 - exp ((-2) * k * t))) :
    deriv (fun t ↦ y ^ 2 * exp ((-2) * k * t) + D / k * (1 - exp ((-2) * k * t))) t = (-2) * k * m2S + 2 * D := by
  subst em2S
  have hder : HasDerivAt (fun t ↦ y ^ 2 * exp ((-2) * k * t) + D / k * (1 - exp ((-2) * k * t))) _ t :=
    (((hasDerivAt_id' _).const_mul ((-2) * k)).exp.const_mul (y ^ 2)).fun_add ((((hasDerivAt_id' _).const_mul ((-2) * k)).exp.const_sub 1).const_mul (D / k))
  rw [hder.deriv]
  field_simp
  ring

/-- At time zero the expression for the mean square position equals y², the square of the release position. -/
theorem mean_square_position_initial_value (y k D : ℝ) (hy : 0 < y) (hk : 0 < k) (hD : 0 < D) :
    y ^ 2 * exp ((-2) * k * 0) + D / k * (1 - exp ((-2) * k * 0)) = y ^ 2 := by
  norm_num

/-- At time zero the Gaussian form of the fourth moment, muS⁴ + 6·muS²·v + 3v² with v the variance, equals y⁴. -/
theorem gaussian_fourth_moment_initial_value (y k D : ℝ) (hy : 0 < y) (hk : 0 < k) (hD : 0 < D) :
    (y * exp ((-k) * 0)) ^ 4 + 6 * (y * exp ((-k) * 0)) ^ 2 * (D / k * (1 - exp ((-2) * k * 0))) + 3 * (D / k * (1 - exp ((-2) * k * 0))) ^ 2 = y ^ 4 := by
  norm_num

/-- For a step from x to y, both positive, the starting position times the displacement equals half the change in the squared position minus half the squared displacement. -/
theorem start_position_times_displacement_identity (x y : ℝ) (hx : 0 < x) (hy : 0 < y) :
    x * (y - x) = (y ^ 2 - x ^ 2) / 2 - (y - x) ^ 2 / 2 := by
  ring

/-- The relaxation rate k times JS, the closed form of the time-integrated mean square position, equals D·t plus half the difference y² − m2S between the initial and the current mean square position. -/
theorem integrated_mean_square_position_balance (y t k D JS m2S : ℝ) (hy : 0 < y) (ht : 0 < t) (hk : 0 < k) (hD : 0 < D)
    (eJS : JS = D / k * t + (y ^ 2 - D / k) * (1 - exp ((-2) * k * t)) / (2 * k))
    (em2S : m2S = y ^ 2 * exp ((-2) * k * t) + D / k * (1 - exp ((-2) * k * t))) :
    k * JS = D * t + (y ^ 2 - m2S) / 2 := by
  subst em2S eJS
  field_simp
  ring

end MomentsOfThePositionOfA
